import Mathlib

/-!
# Salt growth in a cylindrical oxide hole: volume balance and reactant flow

A vapour turns the SiO₂ wall of a long round hole into a solid salt that stays in place and takes up more volume than the oxide it replaces. The reactant diffuses radially and quasi-steadily through the salt, and its concentration vanishes at the oxide, where it reacts fast.

Here a is the initial hole radius, and b (also written bo) is the radius of the salt–oxide boundary. The radius of the exposed salt surface is si, and s2 stands for its square. The constant al is the salt volume formed per oxide volume consumed. Ds is the reactant's diffusion coefficient in the salt, Cs its number density just inside the exposed salt surface, and r the distance from the axis. The steady concentration profile is taken as c(r) = Cs·ln(bo/r)/ln(bo/si), and Fick's law gives the outward flux density −Ds·dc/dr.
-/

open Real

namespace SaltGrowthInACylindricalOxide

/-- If the squared radius of the salt surface is s2 = al·a² − (al − 1)·b², then b² − s2 = al·(b² − a²): the cross-section of the salt ring is al times that of the consumed oxide, with the common factor π left out. -/
theorem salt_ring_area_eq_expansion_ratio_mul_consumed_oxide_area (a b al s2 : ℝ) (ha : 0 < a) (hb : 0 < b) (hal : 0 < al)
    (es2 : s2 = al * a ^ 2 - (al - 1) * b ^ 2) :
    b ^ 2 - s2 = al * (b ^ 2 - a ^ 2) := by
  subst es2
  ring

/-- For the logarithmic concentration profile with ln(bo/si) ≠ 0, the outward diffusive flow −2π·r·Ds·dc/dr through a cylinder of radius r, in molecules per unit time and hole length, equals 2π·Ds·Cs/ln(bo/si), independent of r. -/
theorem reactant_flow_of_log_profile_independent_of_radius (r si bo Ds Cs : ℝ) (hr : 0 < r) (hsi : 0 < si) (hbo : 0 < bo) (hDs : 0 < Ds)
    (hCs : 0 < Cs) (hne : log (bo / si) ≠ 0) :
    (-2) * π * r * Ds * deriv (fun r ↦ Cs * log (bo / r) / log (bo / si)) r = 2 * π * Ds * Cs / log (bo / si) := by
  have hder : HasDerivAt (fun r ↦ Cs * log (bo / r) / log (bo / si)) _ r :=
    ((((hasDerivAt_const _ bo).fun_div (hasDerivAt_id' _) (by positivity)).log (by positivity)).const_mul Cs).div_const (log (bo / si))
  rw [hder.deriv]
  field_simp
  ring

end SaltGrowthInACylindricalOxide
